import Mathlib

/-!
# Dielectric constant of a polar fluid from the direct correlation function

A uniform, isotropic fluid consists of classical, rigid, nonpolarizable molecules with point dipoles along a rotation axis. Its direct correlation function c approaches −bs times the dipolar pair energy at large distance. Here bs = 1/(k_B T), rs is the number density, ms the dipole moment, e0 the vacuum permittivity, and ys = bs·rs·ms²/(9·e0) the dipolar strength. Further, As = 1 − rs·ĉ¹¹⁰(0)/3, where ĉ¹¹⁰(0) is the volume integral of the orientational average 3⟨c u₁·u₂⟩, with unit dipole vectors u₁, u₂. For a stable fluid (As > ys), linear response at long wavelength gives the static dielectric constant epss = (As + 2·ys)/(As − ys); the theorems on epss assume this formula. In the Fourier transform of the dipolar tail of c, x is wave number times pair distance, and j2x is the spherical Bessel function j₂(x).
-/

open Real

namespace DielectricConstantOfAPolarFluid

/-- For x > 0, the derivative of j₁(x)/x is −j₂(x)/x, with the spherical Bessel functions j₁ and j₂ written out in sines and cosines. -/
theorem deriv_spherical_bessel_j1_div_x (x j2x : ℝ) (hx : 0 < x) (ej2x : j2x = (3 / x ^ 3 - 1 / x) * sin x - 3 * cos x / x ^ 2) :
    deriv (fun x ↦ (sin x / x ^ 2 - cos x / x) / x) x = (-j2x) / x := by
  subst ej2x
  have hder : HasDerivAt (fun x ↦ (sin x / x ^ 2 - cos x / x) / x) _ x :=
    (((hasDerivAt_id' _).sin.fun_div ((hasDerivAt_id' _).fun_pow 2) (by positivity)).fun_sub ((hasDerivAt_id' _).cos.fun_div (hasDerivAt_id' _) (by positivity))).fun_div (hasDerivAt_id' _) (by positivity)
  rw [hder.deriv]
  field_simp
  ring

/-- The prefactor rs/(12·bs) in the grand potential density of a polarization wave, multiplied by the square of the factor 3/(ms·rs) that converts the polarization amplitude to the amplitude of the orientational modulation, equals 1/(12·ys·e0). The dipolar strength ys is written out as bs·rs·ms²/(9·e0). -/
theorem polarization_wave_prefactor_in_terms_of_dipolar_strength (bs rs ms e0 : ℝ) (hbs : 0 < bs) (hrs : 0 < rs) (hms : 0 < ms) (he0 : 0 < e0) :
    rs / (12 * bs) * (3 / (ms * rs)) ^ 2 = 1 / (12 * (bs * rs * ms ^ 2 / (9 * e0)) * e0) := by
  field_simp
  ring

/-- The relative distance (As − ys)/As from the ferroelectric threshold As = ys equals 3/(epss + 2). -/
theorem relative_distance_from_ferroelectric_threshold (As ys epss : ℝ) (hAs : 0 < As) (hys : 0 < ys) (hne : As - ys ≠ 0) (hne1 : epss + 2 ≠ 0)
    (eepss : epss = (As + 2 * ys) / (As - ys)) :
    (As - ys) / As = 3 / (epss + 2) := by
  subst eepss
  grind

end DielectricConstantOfAPolarFluid
